import Mathlib

/-!
# Germanium segregation in a freezing silicon–germanium melt

A molten silicon–germanium layer freezes toward the surface with a planar front. The melt is fully mixed, no atoms cross the surface, and nothing diffuses in the solid. With germanium atomic fractions x in the melt and y in the forming solid, the partition ratios are K_Ge = y/x and K_Si = (1−y)/(1−x). Their quotient K_Si/K_Ge, written b or a, is assumed a positive constant, so y = x/(x+b(1−x)).

The melt's initial germanium fraction is p, and u is the share of its germanium still liquid. Mass balance gives y = p/(p+a(1−p)u^(a−1)) and the share of all melt atoms still liquid, f = pu+(1−p)u·u^(a−1). These expressions for y and f are taken as given. In the theorems containing p, the value p/(a(1−p)) is substituted for u^(a−1).
-/

open Real

namespace GermaniumSegregationInAFreezingSilicon

/-- For the solid composition y = x/(x + b(1−x)), the germanium partition ratio y/x equals 1/(x + b(1−x)). -/
theorem germanium_partition_ratio (x b : ℝ) (hx : 0 < x) (hb : 0 < b) (hne : x + b * (1 - x) ≠ 0) :
    x / (x + b * (1 - x)) / x = 1 / (x + b * (1 - x)) := by
  field_simp

/-- For the solid composition y = x/(x + b(1−x)) with x ≠ 1, the silicon partition ratio (1−y)/(1−x) equals b/(x + b(1−x)). -/
theorem silicon_partition_ratio (x b : ℝ) (hx : 0 < x) (hb : 0 < b) (hne : 1 - x ≠ 0) (hne1 : x + b * (1 - x) ≠ 0) :
    (1 - x / (x + b * (1 - x))) / (1 - x) = b / (x + b * (1 - x)) := by
  field_simp
  ring

/-- With p/(a(1−p)) substituted for u^(a−1), the germanium fraction of the forming solid equals 1/2. -/
theorem solid_germanium_fraction_eq_half (p a : ℝ) (hp : 0 < p) (ha : 0 < a) (hne : p + a * (1 - p) * (p / (a * (1 - p))) ≠ 0)
    (hne1 : a * (1 - p) ≠ 0) :
    p / (p + a * (1 - p) * (p / (a * (1 - p)))) = 1 / 2 := by
  grind

/-- With u^(a−1) replaced by p/(a(1−p)), the value at which the forming solid is half germanium, the share f of melt atoms still liquid equals p(1 + 1/a)u. -/
theorem liquid_share_where_solid_is_half_germanium (p u a : ℝ) (hp : 0 < p) (hu : 0 < u) (ha : 0 < a) (hne : a * (1 - p) ≠ 0) :
    p * u + (1 - p) * u * (p / (a * (1 - p))) = p * (1 + 1 / a) * u := by
  grind

/-- At fixed b, the difference x − y between the germanium fractions of the melt and the forming solid has derivative 1 − b/(x + b(1−x))² with respect to x. -/
theorem deriv_melt_solid_composition_gap (x b : ℝ) (hx : 0 < x) (hb : 0 < b) (hne : x + b * (1 - x) ≠ 0)
    (hne1 : (x + b * (1 - x)) ^ 2 ≠ 0) :
    deriv (fun x ↦ x - x / (x + b * (1 - x))) x = 1 - b / (x + b * (1 - x)) ^ 2 := by
  have hder : HasDerivAt (fun x ↦ x - x / (x + b * (1 - x))) _ x :=
    (hasDerivAt_id' _).fun_sub ((hasDerivAt_id' _).fun_div ((hasDerivAt_id' _).fun_add (((hasDerivAt_id' _).const_sub 1).const_mul b)) hne)
  rw [hder.deriv]
  ring

end GermaniumSegregationInAFreezingSilicon
